import Mathlib

/-!
# Stresses in an elliptical metal fill between elastic walls

An infinitely long elliptical metal fill (Young's modulus E, Poisson's ratio v, uniform misfit strain e) is bonded in an unbounded surround (Poisson's ratio vs). Both are isotropic and linearly elastic. The axes x, y, z follow width, depth and length. Here r is depth/width, g is the fill's shear modulus divided by the surround's, eta = 2(1−vs)g and bet = (1−2vs)g.

The fill's plane-strain stresses are taken as given:
σx/S₁ = (1+bet+eta/r)/D,
σy/S₁ = (1+bet+eta·r)/D,
σz = S₁+v(σx+σy),
D = 1−2v+(1−v)·eta·(r+1/r)−2v·bet+eta²−bet².

S₁ = −Ee, S₂ = S₁/(1−v) and S₃ = S₁/(1−2v) are the stresses with one, two and three directions rigidly held. The corrections dx, dy are first order in g: σx ≈ S₃(1−dx), σy ≈ S₃(1−dy). The coefficients cx, cy, cz describe a narrow fill, to first order in 1/r: σx ≈ S₂·cx/r, σy ≈ S₂(1−cy/r), σz ≈ S₂(1−cz/r).
-/

open Real

namespace StressesInAnEllipticalMetalFill

/-- The term of σx/S₁ linear in g, that is, g times its derivative with respect to g at g = 0, equals −dx/(1−2v), where dx = ((1−v)·eta·r + v·eta/r − bet)/(1−2v). -/
theorem width_stress_first_order_in_stiffness_ratio (v vs g r bet eta dx : ℝ) (hv : 0 < v) (hvs : 0 < vs) (hg : 0 < g) (hr : 0 < r)
    (hne : 1 - 2 * v ≠ 0)
    (hne1 : 1 - 2 * v + (1 - v) * (2 * (1 - vs) * 0) * (r + 1 / r) - 2 * v * ((1 - 2 * vs) * 0) + (2 * (1 - vs) * 0) ^ 2 - ((1 - 2 * vs) * 0) ^ 2 ≠ 0)
    (ebet : bet = (1 - 2 * vs) * g) (eeta : eta = 2 * (1 - vs) * g)
    (edx : dx = ((1 - v) * eta * r + v * eta / r - bet) / (1 - 2 * v)) :
    g * deriv (fun g ↦ (1 + (1 - 2 * vs) * g + 2 * (1 - vs) * g / r) / (1 - 2 * v + (1 - v) * (2 * (1 - vs) * g) * (r + 1 / r) - 2 * v * ((1 - 2 * vs) * g) + (2 * (1 - vs) * g) ^ 2 - ((1 - 2 * vs) * g) ^ 2)) 0 = (-dx) / (1 - 2 * v) := by
  subst edx eeta ebet
  have hder : HasDerivAt (fun g ↦ (1 + (1 - 2 * vs) * g + 2 * (1 - vs) * g / r) / (1 - 2 * v + (1 - v) * (2 * (1 - vs) * g) * (r + 1 / r) - 2 * v * ((1 - 2 * vs) * g) + (2 * (1 - vs) * g) ^ 2 - ((1 - 2 * vs) * g) ^ 2)) _ 0 :=
    ((((hasDerivAt_id' _).const_mul (1 - 2 * vs)).const_add 1).fun_add (((hasDerivAt_id' _).const_mul (2 * (1 - vs))).div_const r)).fun_div ((((((((hasDerivAt_id' _).const_mul (2 * (1 - vs))).const_mul (1 - v)).mul_const (r + 1 / r)).const_add (1 - 2 * v)).fun_sub (((hasDerivAt_id' _).const_mul (1 - 2 * vs)).const_mul (2 * v))).fun_add (((hasDerivAt_id' _).const_mul (2 * (1 - vs))).fun_pow 2)).fun_sub (((hasDerivAt_id' _).const_mul (1 - 2 * vs)).fun_pow 2)) (by positivity)
  rw [hder.deriv]
  field_simp
  ring

/-- The term of σy/S₁ linear in g, that is, g times its derivative with respect to g at g = 0, equals −dy/(1−2v), where dy = (v·eta·r + (1−v)·eta/r − bet)/(1−2v). -/
theorem depth_stress_first_order_in_stiffness_ratio (v vs g r bet eta dy : ℝ) (hv : 0 < v) (hvs : 0 < vs) (hg : 0 < g) (hr : 0 < r)
    (hne : 1 - 2 * v ≠ 0)
    (hne1 : 1 - 2 * v + (1 - v) * (2 * (1 - vs) * 0) * (r + 1 / r) - 2 * v * ((1 - 2 * vs) * 0) + (2 * (1 - vs) * 0) ^ 2 - ((1 - 2 * vs) * 0) ^ 2 ≠ 0)
    (ebet : bet = (1 - 2 * vs) * g) (eeta : eta = 2 * (1 - vs) * g)
    (edy : dy = (v * eta * r + (1 - v) * eta / r - bet) / (1 - 2 * v)) :
    g * deriv (fun g ↦ (1 + (1 - 2 * vs) * g + 2 * (1 - vs) * g * r) / (1 - 2 * v + (1 - v) * (2 * (1 - vs) * g) * (r + 1 / r) - 2 * v * ((1 - 2 * vs) * g) + (2 * (1 - vs) * g) ^ 2 - ((1 - 2 * vs) * g) ^ 2)) 0 = (-dy) / (1 - 2 * v) := by
  subst edy eeta ebet
  have hder : HasDerivAt (fun g ↦ (1 + (1 - 2 * vs) * g + 2 * (1 - vs) * g * r) / (1 - 2 * v + (1 - v) * (2 * (1 - vs) * g) * (r + 1 / r) - 2 * v * ((1 - 2 * vs) * g) + (2 * (1 - vs) * g) ^ 2 - ((1 - 2 * vs) * g) ^ 2)) _ 0 :=
    ((((hasDerivAt_id' _).const_mul (1 - 2 * vs)).const_add 1).fun_add (((hasDerivAt_id' _).const_mul (2 * (1 - vs))).mul_const r)).fun_div ((((((((hasDerivAt_id' _).const_mul (2 * (1 - vs))).const_mul (1 - v)).mul_const (r + 1 / r)).const_add (1 - 2 * v)).fun_sub (((hasDerivAt_id' _).const_mul (1 - 2 * vs)).const_mul (2 * v))).fun_add (((hasDerivAt_id' _).const_mul (2 * (1 - vs))).fun_pow 2)).fun_sub (((hasDerivAt_id' _).const_mul (1 - 2 * vs)).fun_pow 2)) (by positivity)
  rw [hder.deriv]
  field_simp
  ring

/-- The first-order corrections to the rigid-wall stress across the width and along the depth differ by dx − dy = eta·(r − 1/r). -/
theorem difference_of_width_and_depth_corrections (v vs g r bet eta dx dy : ℝ) (hv : 0 < v) (hvs : 0 < vs) (hg : 0 < g) (hr : 0 < r)
    (hne : 1 - 2 * v ≠ 0) (ebet : bet = (1 - 2 * vs) * g) (eeta : eta = 2 * (1 - vs) * g)
    (edx : dx = ((1 - v) * eta * r + v * eta / r - bet) / (1 - 2 * v))
    (edy : dy = (v * eta * r + (1 - v) * eta / r - bet) / (1 - 2 * v)) :
    dx - dy = eta * (r - 1 / r) := by
  subst edy edx eeta ebet
  grind

/-- The narrow-fill coefficient of the stress along the length, cz = v(cy − cx), factors as v(g−1)(1+bet+eta)/((1−v)·eta). -/
theorem length_stress_coefficient_factorization (v vs g bet eta cx cy cz : ℝ) (hv : 0 < v) (hvs : 0 < vs) (hg : 0 < g) (hne : eta ≠ 0)
    (hne1 : (1 - v) * eta ≠ 0) (ebet : bet = (1 - 2 * vs) * g)
    (eeta : eta = 2 * (1 - vs) * g) (ecx : cx = (1 + bet) / eta)
    (ecy : cy = (eta ^ 2 - (1 + bet) * (v + bet)) / ((1 - v) * eta))
    (ecz : cz = v * (cy - cx)) :
    cz = v * (g - 1) * (1 + bet + eta) / ((1 - v) * eta) := by
  subst ecz ecy ecx eeta ebet
  grind

/-- When fill and surround have the same elastic constants (g = 1, vs = v), the narrow-fill coefficient of the depth stress, cy = (eta² − (1+bet)(v+bet))/((1−v)·eta), equals 1. -/
theorem depth_stress_coefficient_eq_one_for_identical_materials (v : ℝ) (hv : 0 < v) (hne : (1 - v) * (2 * (1 - v) * 1) ≠ 0) :
    ((2 * (1 - v) * 1) ^ 2 - (1 + (1 - 2 * v) * 1) * (v + (1 - 2 * v) * 1)) / ((1 - v) * (2 * (1 - v) * 1)) = 1 := by
  grind

/-- For a circular cross-section (r = 1), the common expression for σx/S₁ and σy/S₁ reduces to 1/(1−2v+g). -/
theorem transverse_stress_of_circular_fill (v vs g : ℝ) (hv : 0 < v) (hvs : 0 < vs) (hg : 0 < g)
    (hne : 1 - 2 * v + (1 - v) * (2 * (1 - vs) * g) * (1 + 1 / 1) - 2 * v * ((1 - 2 * vs) * g) + (2 * (1 - vs) * g) ^ 2 - ((1 - 2 * vs) * g) ^ 2 ≠ 0)
    (hne1 : 1 - 2 * v + g ≠ 0) :
    (1 + (1 - 2 * vs) * g + 2 * (1 - vs) * g / 1) / (1 - 2 * v + (1 - v) * (2 * (1 - vs) * g) * (1 + 1 / 1) - 2 * v * ((1 - 2 * vs) * g) + (2 * (1 - vs) * g) ^ 2 - ((1 - 2 * vs) * g) ^ 2) = 1 / (1 - 2 * v + g) := by
  grind

end StressesInAnEllipticalMetalFill
